import Mathlib

/-!
# Misfit strain and nucleation barrier of a coherent silicide sphere in silicon

A coherent spherical silicide nucleus of radius r forms in infinite, otherwise unstressed silicon; both are isotropic and linearly elastic. Kp is the nucleus's bulk modulus, f its linear misfit; Gh is the host's shear modulus, lam its first Lamé constant. At distance rho from the centre, the radial displacement has the form A·rho + B/rho²: A·rho inside, uo = A·r³/rho² outside. Asol is the equilibrium value of A, and esym the elastic energy of nucleus and host per nucleus volume.

The formation free energy is ΔF = −(4π/3)·gg·r³ + 4π·gs·r², with gs the constant interface energy per area and gg = kT·ln(S)/Ω − esym the net driving force per volume (kT: thermal energy; S: supersaturation relative to unstrained silicide; Ω: nucleus volume per metal atom). Fstar is the nucleation barrier, and x is r divided by the critical radius 2·gs/gg. The theorems assume positive parameters, including f.
-/

open Real

namespace MisfitStrainAndNucleationBarrierOf

/-- For the radial displacement u = A·rho + B/rho², the dilatation (1/rho²)·d(rho²·u)/d(rho) equals 3A at every rho > 0. -/
theorem radial_displacement_has_uniform_dilatation (rho A B : ℝ) (hrho : 0 < rho) (hA : 0 < A) (hB : 0 < B) :
    deriv (fun rho ↦ rho ^ 2 * (A * rho + B / rho ^ 2)) rho / rho ^ 2 = 3 * A := by
  have hder : HasDerivAt (fun rho ↦ rho ^ 2 * (A * rho + B / rho ^ 2)) _ rho :=
    ((hasDerivAt_id' _).fun_pow 2).fun_mul (((hasDerivAt_id' _).const_mul A).fun_add ((hasDerivAt_const _ B).fun_div ((hasDerivAt_id' _).fun_pow 2) (by positivity)))
  rw [hder.deriv]
  field_simp
  ring

/-- For the host displacement uo = A·r³/rho², the radial stress given by Hooke's law equals −4·Gh·A·r³/rho³, independent of lam. -/
theorem radial_stress_in_host (rho r Gh lam A uo : ℝ) (hrho : 0 < rho) (hr : 0 < r) (hGh : 0 < Gh) (hlam : 0 < lam)
    (hA : 0 < A) (euo : uo = A * r ^ 3 / rho ^ 2) :
    lam * (deriv (fun rho ↦ A * r ^ 3 / rho ^ 2) rho + 2 * uo / rho) + 2 * Gh * deriv (fun rho ↦ A * r ^ 3 / rho ^ 2) rho = (-4) * Gh * A * r ^ 3 / rho ^ 3 := by
  subst euo
  have hder : HasDerivAt (fun rho ↦ A * r ^ 3 / rho ^ 2) _ rho :=
    (hasDerivAt_const _ (A * r ^ 3)).fun_div ((hasDerivAt_id' _).fun_pow 2) (by positivity)
  rw [hder.deriv]
  field_simp
  ring

/-- With Asol = 3·Kp·f/(3·Kp + 4·Gh), the hydrostatic stress 3·Kp·(Asol − f) in the nucleus equals the host's radial stress at the interface, −4·Gh·Asol. -/
theorem radial_stress_continuous_at_interface (Kp Gh f Asol : ℝ) (hKp : 0 < Kp) (hGh : 0 < Gh) (hf : 0 < f)
    (eAsol : Asol = 3 * Kp * f / (3 * Kp + 4 * Gh)) :
    3 * Kp * (Asol - f) = (-4) * Gh * Asol := by
  subst eAsol
  field_simp
  ring

/-- With Asol = 3·Kp·f/(3·Kp + 4·Gh), the elastic energies per nucleus volume stored in the nucleus, (9/2)·Kp·(Asol − f)², and in the host, 6·Gh·Asol², add up to esym = 18·Kp·Gh·f²/(3·Kp + 4·Gh). -/
theorem nucleus_and_host_elastic_energies_sum (Kp Gh f Asol esym : ℝ) (hKp : 0 < Kp) (hGh : 0 < Gh) (hf : 0 < f)
    (eAsol : Asol = 3 * Kp * f / (3 * Kp + 4 * Gh))
    (eesym : esym = 18 * Kp * Gh * f ^ 2 / (3 * Kp + 4 * Gh)) :
    9 / 2 * Kp * (Asol - f) ^ 2 + 6 * Gh * Asol ^ 2 = esym := by
  subst eesym eAsol
  field_simp
  ring

/-- The host's part 6·Gh·Asol² is the fraction 3·Kp/(3·Kp + 4·Gh) of the total elastic energy per nucleus volume, esym. -/
theorem host_fraction_of_elastic_energy (Kp Gh f Asol esym : ℝ) (hKp : 0 < Kp) (hGh : 0 < Gh) (hf : 0 < f)
    (eAsol : Asol = 3 * Kp * f / (3 * Kp + 4 * Gh))
    (eesym : esym = 18 * Kp * Gh * f ^ 2 / (3 * Kp + 4 * Gh)) :
    6 * Gh * Asol ^ 2 / esym = 3 * Kp / (3 * Kp + 4 * Gh) := by
  subst eesym eAsol
  field_simp
  ring

/-- At the critical radius r = 2·gs/gg, the formation free energy equals Fstar = 16π·gs³/(3·gg²). -/
theorem free_energy_at_critical_radius (gs gg Fstar : ℝ) (hgs : 0 < gs) (hgg : 0 < gg)
    (eFstar : Fstar = 16 * π * gs ^ 3 / (3 * gg ^ 2)) :
    (-4) * π * gg * (2 * gs / gg) ^ 3 / 3 + 4 * π * gs * (2 * gs / gg) ^ 2 = Fstar := by
  subst eFstar
  field_simp
  ring

/-- At x times the critical radius, the formation free energy equals Fstar·(3x² − 2x³). -/
theorem free_energy_in_reduced_radius (gs gg x Fstar : ℝ) (hgs : 0 < gs) (hgg : 0 < gg) (hx : 0 < x)
    (eFstar : Fstar = 16 * π * gs ^ 3 / (3 * gg ^ 2)) :
    (-4) * π * gg * (x * 2 * gs / gg) ^ 3 / 3 + 4 * π * gs * (x * 2 * gs / gg) ^ 2 = Fstar * (3 * x ^ 2 - 2 * x ^ 3) := by
  subst eFstar
  field_simp
  ring

/-- Minus the derivative of the barrier 16π·gs³/(3·gg²) with respect to the driving force gg, at fixed gs, equals 32π·gs³/(3·gg³), the volume of the critical nucleus. -/
theorem neg_deriv_barrier_wrt_driving_force_eq_critical_volume (gs gg : ℝ) (hgs : 0 < gs) (hgg : 0 < gg) :
    -deriv (fun gg ↦ 16 * π * gs ^ 3 / (3 * gg ^ 2)) gg = 32 * π * gs ^ 3 / (3 * gg ^ 3) := by
  have hder : HasDerivAt (fun gg ↦ 16 * π * gs ^ 3 / (3 * gg ^ 2)) _ gg :=
    (hasDerivAt_const _ (16 * π * gs ^ 3)).fun_div (((hasDerivAt_id' _).fun_pow 2).const_mul 3) (by positivity)
  rw [hder.deriv]
  field_simp
  ring

end MisfitStrainAndNucleationBarrierOf
